import Mathlib

/-!
# Learning the dose response of a resist linewidth by dither

A resist's linewidth deviation from target changes linearly with the fractional dose change, with zero-mean, uncorrelated noise. Lots with deliberate dose shifts (dither) give a least-squares estimate of the gain, which then sets the dose corrections of nn later lots. Loss is squared deviation. Excess loss is relative to a controller that knows the gain, for corrected later lots to leading order in the relative gain error.

gb is the gain (taken positive), g0 a guess of it, g a trial value. dd, d1, d2 are fractional dose shifts, y1, y2 measured linewidth deviations, and cc is a common deviation at nominal dose. ss is the noise standard deviation, en the dither energy (sum of squared shifts). uu is the root mean square of the ideal later dose corrections, ww that of the later lots' known deviations at nominal dose.
-/

open Real

namespace LearningTheDoseResponseOfA

/-- For two lots with a common offset and opposite dose shifts of equal size, the extra noise-free loss over nominal dose is the squared gain times the dither energy 2·dd². The offset cancels. -/
theorem extra_loss_of_balanced_dither_pair (gb dd cc : ℝ) (hgb : 0 < gb) (hdd : 0 < dd) (hcc : 0 < cc) :
    (cc + gb * dd) ^ 2 + (cc - gb * dd) ^ 2 - 2 * cc ^ 2 = gb ^ 2 * 2 * dd ^ 2 := by
  ring

/-- For two dither lots, the derivative of the sum of squared residuals with respect to the trial gain is zero at (d1·y1 + d2·y2)/(d1² + d2²). -/
theorem squared_residuals_stationary_at_gain_estimate (d1 d2 y1 y2 : ℝ) (hd1 : 0 < d1) (hd2 : 0 < d2) (hy1 : 0 < y1) (hy2 : 0 < y2) :
    deriv (fun g ↦ (y1 - g * d1) ^ 2 + (y2 - g * d2) ^ 2) ((d1 * y1 + d2 * y2) / (d1 ^ 2 + d2 ^ 2)) = 0 := by
  have hder : HasDerivAt (fun g ↦ (y1 - g * d1) ^ 2 + (y2 - g * d2) ^ 2) _ ((d1 * y1 + d2 * y2) / (d1 ^ 2 + d2 ^ 2)) :=
    ((((hasDerivAt_id' _).mul_const d1).const_sub y1).fun_pow 2).fun_add ((((hasDerivAt_id' _).mul_const d2).const_sub y2).fun_pow 2)
  rw [hder.deriv]
  field_simp
  ring

/-- For two dither lots with noise of size ss, the squared error of the gain estimate, averaged over the cases of equal and opposite noise signs, is ss² divided by the dither energy. -/
theorem mean_square_gain_error_for_two_sign_noise (ss d1 d2 : ℝ) (hss : 0 < ss) (hd1 : 0 < d1) (hd2 : 0 < d2) :
    ((d1 * ss + d2 * ss) ^ 2 + (d1 * ss - d2 * ss) ^ 2) / (2 * (d1 ^ 2 + d2 ^ 2) ^ 2) = ss ^ 2 / (d1 ^ 2 + d2 ^ 2) := by
  field_simp
  ring

/-- The sum of the dither loss and the later loss equals a square plus the term 2·gb·uu·ss·√nn, which does not depend on the dither energy. -/
theorem total_excess_loss_as_completed_square (gb en uu ss nn : ℝ) (hgb : 0 < gb) (hen : 0 < en) (huu : 0 < uu) (hss : 0 < ss)
    (hnn : 0 < nn) :
    gb ^ 2 * en + nn * uu ^ 2 * ss ^ 2 / en = (gb * √en - uu * ss * √nn / √en) ^ 2 + 2 * gb * uu * ss * √nn := by
  grind

/-- The excess loss 2·gb·uu·ss·√nn, divided by the excess loss of leaving all later lots at nominal dose, equals twice the relative variance of the gain estimate at dither energy uu·ss·√nn/gb. -/
theorem loss_ratio_eq_twice_relative_gain_variance (gb uu ss nn : ℝ) (hgb : 0 < gb) (huu : 0 < uu) (hss : 0 < ss) (hnn : 0 < nn) :
    2 * gb * uu * ss * √nn / (nn * gb ^ 2 * uu ^ 2) = 2 * ss ^ 2 / (gb ^ 2 * (uu * ss * √nn / gb)) := by
  grind

/-- If the dither energy is set to ww·ss·√nn/g0² from a guessed gain, the total excess loss is ww·ss·√nn times the sum of (gb/g0)² and its reciprocal. -/
theorem total_excess_loss_with_guessed_gain (gb g0 ss nn ww : ℝ) (hgb : 0 < gb) (hg0 : 0 < g0) (hss : 0 < ss) (hnn : 0 < nn)
    (hww : 0 < ww) :
    gb ^ 2 * (ww * ss * √nn / g0 ^ 2) + nn * (ww / gb) ^ 2 * ss ^ 2 / (ww * ss * √nn / g0 ^ 2) = ww * ss * √nn * ((gb / g0) ^ 2 + (g0 / gb) ^ 2) := by
  field_simp
  rw [Real.sq_sqrt (by positivity)]
  ring

end LearningTheDoseResponseOfA
